import Mathlib

/-!
# Saturation voltage and current deficit of a long-channel MOSFET

A long n-channel MOSFET is modelled by source and drain sites with linear local electrostatics, one Boltzmann-occupied level each, and drift–diffusion current at constant mobility. Charge magnitudes per area are in units of 2nCₒₓφₜ (n slope factor, Cₒₓ gate capacitance per area, φₜ thermal voltage). Here a is the source charge and z the drain-to-source charge ratio defining saturation (physically 0<z<1).

The model gives (V_P−V_S)/φₜ = 2a+ln(a), with pinch-off voltage V_P and source voltage V_S. The saturation voltage is φₜ[2a(1−z)+ln(1/z)]. At drain charge q the current is I₀[(a²+a)−(q²+q)], with I₀ constant, approaching I_F = I₀(a²+a) at large drain voltage. The inversion coefficient is y = I_F/I₀.

For a channel with Fermi–Dirac occupation, x is a state's energy and u the electrochemical potential, both measured from the lower band edge in units of k_BT.
-/

open Real

namespace SaturationVoltageAndCurrentDeficitOf

/-- In units of φₜ, the saturation voltage equals (1−z)(2a + ln a) + ln(1/z) − (1−z) ln a, where 2a + ln a is the model's (V_P−V_S)/φₜ. -/
theorem saturation_voltage_in_terms_of_pinch_off_voltage (a z : ℝ) (ha : 0 < a) (hz : 0 < z) :
    2 * a * (1 - z) + log (1 / z) = (1 - z) * (2 * a + log a) + log (1 / z) - (1 - z) * log a := by
  ring

/-- For a positive inversion coefficient y, the source charge a = (√(1+4y) − 1)/2 solves a² + a = y. -/
theorem source_charge_from_inversion_coefficient (y : ℝ) (hy : 0 < y) :
    ((√(1 + 4 * y) - 1) / 2) ^ 2 + (√(1 + 4 * y) - 1) / 2 = y := by
  grind

/-- At the saturation voltage, where the drain charge is za, the current falls short of I_F by the fraction 1 − I/I_F = z(1+za)/(1+a). -/
theorem current_deficit_at_saturation (a z : ℝ) (ha : 0 < a) (hz : 0 < z) :
    1 - (a ^ 2 + a - (z * a) ^ 2 - z * a) / (a ^ 2 + a) = z * (1 + z * a) / (1 + a) := by
  field_simp
  ring

/-- At fixed charge ratio z, the derivative of the fractional current deficit z(1+za)/(1+a) with respect to the source charge a is −z(1−z)/(1+a)². -/
theorem derivative_of_current_deficit_in_source_charge (a z : ℝ) (ha : 0 < a) (hz : 0 < z) :
    deriv (fun a ↦ z * (1 + z * a) / (1 + a)) a = (-z) * (1 - z) / (1 + a) ^ 2 := by
  have hder : HasDerivAt (fun a ↦ z * (1 + z * a) / (1 + a)) _ a :=
    ((((hasDerivAt_id' _).const_mul z).const_add 1).const_mul z).fun_div ((hasDerivAt_id' _).const_add 1) (by positivity)
  rw [hder.deriv]
  ring

/-- The fractional current deficit at saturation equals z² times the factor 1 + (1−z)/(z(1+a)). -/
theorem current_deficit_as_multiple_of_squared_charge_ratio (a z : ℝ) (ha : 0 < a) (hz : 0 < z) :
    z * (1 + z * a) / (1 + a) = z ^ 2 * (1 + (1 - z) / (z * (1 + a))) := by
  field_simp
  ring

/-- The derivative of the Fermi–Dirac occupation f = 1/(1 + exp(x−u)) with respect to the reduced electrochemical potential u is f(1−f). -/
theorem derivative_of_fermi_dirac_occupation (x u : ℝ) (hx : 0 < x) :
    deriv (fun u ↦ 1 / (1 + exp (x - u))) u = 1 / (1 + exp (x - u)) * (1 - 1 / (1 + exp (x - u))) := by
  have hder : HasDerivAt (fun u ↦ 1 / (1 + exp (x - u))) _ u :=
    (hasDerivAt_const _ 1).fun_div (((hasDerivAt_id' _).const_sub x).exp.const_add 1) (by positivity)
  rw [hder.deriv]
  field_simp
  ring

end SaturationVoltageAndCurrentDeficitOf
